import Mathlib

/-!
# Fock's projection and the scaling of the momentum density of a hydrogen-like shell

One nonrelativistic electron is bound by the potential −Z/r (atomic units), with energy −k²/2, where k = Z/n. Fock's projection maps a momentum of magnitude p to the unit three-sphere at polar angle χ: with Dk = p²+k², cc = cos χ = (p²−k²)/Dk and ss = sin χ = 2kp/Dk. For a second momentum of magnitude q, cq and sq are the corresponding cosine and sine; cg is the cosine of the angle between the momenta. The surface element is (2k/Dk)³d³p, and the momentum wavefunction is pref = 4k^(5/2)/Dk² times a harmonic on the three-sphere. An equally populated shell has the one-electron momentum density 8k⁵/(π²Dk⁴), taken as given. In the density ratios, q instead denotes the reference value of k, lam the factor by which changing Z or n multiplies it, x = p/q, and Rat the new density divided by the old.
-/

open Real

namespace FockSProjectionAndTheScaling

/-- The expressions for cos χ and sin χ in Fock's projection have squares that sum to one. -/
theorem fock_projection_lies_on_unit_sphere (p k Dk cc ss : ℝ) (hp : 0 < p) (hk : 0 < k) (eDk : Dk = p ^ 2 + k ^ 2)
    (ecc : cc = (p ^ 2 - k ^ 2) / Dk) (ess : ss = 2 * k * p / Dk) :
    cc ^ 2 + ss ^ 2 = 1 := by
  subst ess ecc eDk
  field_simp
  ring

/-- For two momenta of magnitudes p and q with cg > 0, the squared chord between their images on the three-sphere equals 4k² times the squared distance between the momenta, divided by (p² + k²)(q² + k²). -/
theorem fock_chord_length_squared (p q k cg Dk cc cq sq ss : ℝ) (hp : 0 < p) (hq : 0 < q) (hk : 0 < k) (hcg : 0 < cg)
    (eDk : Dk = p ^ 2 + k ^ 2) (ecc : cc = (p ^ 2 - k ^ 2) / Dk)
    (ecq : cq = (q ^ 2 - k ^ 2) / (q ^ 2 + k ^ 2)) (esq : sq = 2 * k * q / (q ^ 2 + k ^ 2))
    (ess : ss = 2 * k * p / Dk) :
    2 - 2 * (cc * cq + ss * sq * cg) = 4 * k ^ 2 * (p ^ 2 + q ^ 2 - 2 * p * q * cg) / (Dk * (q ^ 2 + k ^ 2)) := by
  subst ess esq ecq ecc eDk
  field_simp
  ring

/-- The square of the wavefunction prefactor 4k^(5/2)/Dk² equals 1 − cos χ times the surface-element factor (2k/Dk)³. -/
theorem prefactor_squared_eq_one_sub_cos_mul_surface_factor (p k Dk cc pref : ℝ) (hp : 0 < p) (hk : 0 < k) (eDk : Dk = p ^ 2 + k ^ 2)
    (ecc : cc = (p ^ 2 - k ^ 2) / Dk) (epref : pref = 4 * (√k) ^ 5 / Dk ^ 2) :
    pref ^ 2 = (1 - cc) * (2 * k / Dk) ^ 3 := by
  subst epref ecc eDk
  grind

/-- The product (p² + k²)(1 − cos χ) equals 2k² for every positive momentum p. -/
theorem denominator_mul_one_sub_cos_eq_two_k_squared (p k Dk cc : ℝ) (hp : 0 < p) (hk : 0 < k) (eDk : Dk = p ^ 2 + k ^ 2)
    (ecc : cc = (p ^ 2 - k ^ 2) / Dk) :
    Dk * (1 - cc) = 2 * k ^ 2 := by
  subst ecc eDk
  field_simp
  ring

/-- When k changes from q to lam·q, the one-electron density of an equally populated shell at the fixed momentum x·q is multiplied by lam⁵[(x² + 1)/(x² + lam²)]⁴. -/
theorem shell_density_ratio_under_momentum_scaling (q lam x Rat : ℝ) (hq : 0 < q) (hlam : 0 < lam) (hx : 0 < x)
    (eRat : Rat = lam ^ 5 * ((x ^ 2 + 1) / (x ^ 2 + lam ^ 2)) ^ 4) :
    8 * (lam * q) ^ 5 / (π ^ 2 * ((x * q) ^ 2 + (lam * q) ^ 2) ^ 4) / (8 * q ^ 5 / (π ^ 2 * ((x * q) ^ 2 + q ^ 2) ^ 4)) = Rat := by
  subst eRat
  field_simp

/-- At zero momentum, x = 0, the expression for the ratio of new to old density equals 1/lam³. -/
theorem shell_density_ratio_at_zero_momentum (lam : ℝ) (hlam : 0 < lam) (hne : 0 ^ 2 + lam ^ 2 ≠ 0) :
    lam ^ 5 * ((0 ^ 2 + 1) / (0 ^ 2 + lam ^ 2)) ^ 4 = 1 / lam ^ 3 := by
  field_simp
  ring

end FockSProjectionAndTheScaling
